import Mathlib

/-!
# Magnetic anisotropy in a two-band model of the Co/MgO interface

A Co site at a Co/MgO interface is modelled by two bands of independent electrons with identical dispersion, width w, constant density of states 1/w and offset d, holding n minority-spin electrons at zero temperature. The anisotropy K is the energy per site for in-plane minus perpendicular magnetization. Spin-conserving spin-orbit coupling of strength z leaves the band splitting g at d for in-plane magnetization and raises it to √(d² + 4z²) for perpendicular. Up to a constant, the energy is wp²/4 − gp/2, p being lower minus upper band occupation. To second order, K = z²p/d. With the lower band full (hole regime), p = 2 − n, and spin flips from full majority bands multiply K by j/(j + d), j being the exchange splitting. A gate field x is assumed to raise n by ux and d by vx.
-/

open Real

namespace MagneticAnisotropyInATwoBand

/-- The band energy wp²/4 − gp/2 is stationary with respect to the occupation difference p at p = g/w. -/
theorem band_energy_stationary_at_splitting_over_width (w g : ℝ) (hw : 0 < w) (hg : 0 < g) :
    deriv (fun p ↦ w * p ^ 2 / 4 - g * p / 2) (g / w) = 0 := by
  have hder : HasDerivAt (fun p ↦ w * p ^ 2 / 4 - g * p / 2) _ (g / w) :=
    ((((hasDerivAt_id' _).fun_pow 2).const_mul w).div_const 4).fun_sub (((hasDerivAt_id' _).const_mul g).div_const 2)
  rw [hder.deriv]
  grind

/-- With each band energy taken at its stationary point p = g/w, as when both bands are partly filled, the energy for splitting d minus that for splitting √(d² + 4z²) is exactly z²/w, independent of d. -/
theorem plateau_anisotropy_eq_coupling_sq_over_width (z d w : ℝ) (hz : 0 < z) (hd : 0 < d) (hw : 0 < w) :
    w * (d / w) ^ 2 / 4 - d * (d / w) / 2 - (w * (√(d ^ 2 + 4 * z ^ 2) / w) ^ 2 / 4 - √(d ^ 2 + 4 * z ^ 2) * (√(d ^ 2 + 4 * z ^ 2) / w) / 2) = z ^ 2 / w := by
  field_simp
  rw [Real.sq_sqrt (by positivity)]
  ring

/-- The hole-regime spin-flip factor j/(j + d), as a function of the exchange splitting j, has slope 1/d at j = 0. -/
theorem spin_flip_factor_slope_at_zero_exchange (d : ℝ) (hd : 0 < d) (hne : 0 + d ≠ 0) :
    deriv (fun j ↦ j / (j + d)) 0 = 1 / d := by
  have hder : HasDerivAt (fun j ↦ j / (j + d)) _ 0 :=
    (hasDerivAt_id' _).fun_div ((hasDerivAt_id' _).add_const d) (by positivity)
  rw [hder.deriv]
  field_simp
  ring

/-- In the hole regime, with p the occupation difference at zero field, the same-spin anisotropy per site z²(p − ux)/(d + vx) has derivative −z²u/d − z²pv/d² with respect to the gate field x at x = 0. The first term comes from the change in filling, the second from the shift of the gap d between the orbitals. -/
theorem hole_regime_gate_slope_eq_filling_plus_gap_term (z d p u v : ℝ) (hz : 0 < z) (hd : 0 < d) (hp : 0 < p) (hu : 0 < u) (hv : 0 < v)
    (hne : d + v * 0 ≠ 0) :
    deriv (fun x ↦ z ^ 2 * (p - u * x) / (d + v * x)) 0 = (-z ^ 2) * u / d - z ^ 2 * p * v / d ^ 2 := by
  have hder : HasDerivAt (fun x ↦ z ^ 2 * (p - u * x) / (d + v * x)) _ 0 :=
    ((((hasDerivAt_id' _).const_mul u).const_sub p).const_mul (z ^ 2)).fun_div (((hasDerivAt_id' _).const_mul v).const_add d) (by positivity)
  rw [hder.deriv]
  field_simp
  ring

end MagneticAnisotropyInATwoBand
